import Mathlib

/-!
# Polynomial identities for the spin-5/2 rotation operator

For a spin-5/2 multiplet with angular momentum ħJ and a unit axis n, the operator K = n·J has the six eigenvalues m = ±1/2, ±3/2, ±5/2. Lagrange interpolation at these values writes the rotation operator exp(−iθK) as a polynomial in K. The theorems are algebraic identities for the polynomials involved, with a real variable x in place of K.

Wx is the product of (x − m) over the six eigenvalues. Q1, Q3 and Q5 belong to the eigenvalue pairs ±μ with μ = 1/2, 3/2 and 5/2, respectively. Each is the product of (x² − ν²)/(μ² − ν²) over the other two pairs ±ν, and enters the theorems in expanded form. It is the even factor shared by the Lagrange polynomials for +μ and −μ, which equal this factor times (μ ± x)/(2μ).
-/

open Real

namespace PolynomialIdentitiesForTheSpinRotation

/-- The product Wx of (x − m) over the six spin-5/2 eigenvalues equals (x² − 1/4)(x² − 9/4)(x² − 25/4), with one factor for each pair ±μ. -/
theorem eigenvalue_product_in_paired_form (x Wx : ℝ)
    (eWx : Wx = (x - 5 / 2) * (x - 3 / 2) * (x - 1 / 2) * (x + 1 / 2) * (x + 3 / 2) * (x + 5 / 2)) :
    Wx = (x ^ 2 - 1 / 4) * (x ^ 2 - 9 / 4) * (x ^ 2 - 25 / 4) := by
  subst eWx
  ring

/-- The even factor for the pair m = ±1/2, (x² − 9/4)(x² − 25/4)/12, expands to Q1 = 75/64 − (17/24)x² + (1/12)x⁴. -/
theorem even_lagrange_factor_one_half_expansion (x Q1 : ℝ) (eQ1 : Q1 = 75 / 64 - 17 / 24 * x ^ 2 + 1 / 12 * x ^ 4) :
    (x ^ 2 - 9 / 4) * (x ^ 2 - 25 / 4) / 12 = Q1 := by
  subst eQ1
  ring

/-- The even factor for the pair m = ±3/2, −(x² − 1/4)(x² − 25/4)/8, expands to Q3 = −25/128 + (13/16)x² − (1/8)x⁴. -/
theorem even_lagrange_factor_three_halves_expansion (x Q3 : ℝ) (eQ3 : Q3 = (-25) / 128 + 13 / 16 * x ^ 2 - 1 / 8 * x ^ 4) :
    (-(x ^ 2 - 1 / 4)) * (x ^ 2 - 25 / 4) / 8 = Q3 := by
  subst eQ3
  ring

/-- The even factor for the pair m = ±5/2, (x² − 1/4)(x² − 9/4)/24, expands to Q5 = 3/128 − (5/48)x² + (1/24)x⁴. -/
theorem even_lagrange_factor_five_halves_expansion (x Q5 : ℝ) (eQ5 : Q5 = 3 / 128 - 5 / 48 * x ^ 2 + 1 / 24 * x ^ 4) :
    (x ^ 2 - 1 / 4) * (x ^ 2 - 9 / 4) / 24 = Q5 := by
  subst eQ5
  ring

/-- The even factors Q1, Q3 and Q5 of the three eigenvalue pairs add up to 1 for every real x. -/
theorem even_lagrange_factors_sum_to_one (x Q1 Q3 Q5 : ℝ) (eQ1 : Q1 = 75 / 64 - 17 / 24 * x ^ 2 + 1 / 12 * x ^ 4)
    (eQ3 : Q3 = (-25) / 128 + 13 / 16 * x ^ 2 - 1 / 8 * x ^ 4)
    (eQ5 : Q5 = 3 / 128 - 5 / 48 * x ^ 2 + 1 / 24 * x ^ 4) :
    Q1 + Q3 + Q5 = 1 := by
  subst eQ5 eQ3 eQ1
  ring

end PolynomialIdentitiesForTheSpinRotation
